import Mathlib

/-!
# Reaction plane between oxygen vacancies and dissolved O₂ in an oxide layer

An oxide of thickness L receives oxygen vacancies from silicon at x = 0 and O₂ from a gas at x = L. Diffusion is steady and one-dimensional, and each O₂ molecule fills two vacancies. Dv and Do are the diffusivities of vacancies and O₂; Cv is the vacancy concentration at the silicon, Co the O₂ concentration (in molecules) at the gas surface. In the fast-reaction limit the species meet at the plane x = spl = L·Dv·Cv/(Dv·Cv + 2·Do·Co).

The line phi = Dv·Cv − (Dv·Cv + 2·Do·Co)·x/L takes both supplies into account. vtest and ctest are the vacancy and O₂ concentrations at x for a uniform rate r0 of reaction events per volume and time.

X is the oxygen mole fraction in the gas, Xc its value with the plane at L/2, and m the factor between a reading and the number of vacancies per area.
-/

open Real

namespace ReactionPlaneBetweenOxygenVacanciesAnd

/-- For the linear concentration profiles that vanish at the reaction plane, the vacancy flux towards the gas equals twice the O₂ flux towards the silicon. -/
theorem vacancy_flux_eq_twice_oxygen_flux (x L Dv Do Cv Co : ℝ) (hx : 0 < x) (hL : 0 < L) (hDv : 0 < Dv) (hDo : 0 < Do)
    (hCv : 0 < Cv) (hCo : 0 < Co) (hne : L - L * Dv * Cv / (Dv * Cv + 2 * Do * Co) ≠ 0) :
    (-Dv) * deriv (fun x ↦ Cv * (1 - x / (L * Dv * Cv / (Dv * Cv + 2 * Do * Co)))) x = 2 * Do * deriv (fun x ↦ Co * (x - L * Dv * Cv / (Dv * Cv + 2 * Do * Co)) / (L - L * Dv * Cv / (Dv * Cv + 2 * Do * Co))) x := by
  have hder1 : HasDerivAt (fun x ↦ Cv * (1 - x / (L * Dv * Cv / (Dv * Cv + 2 * Do * Co)))) _ x :=
    (((hasDerivAt_id' _).div_const (L * Dv * Cv / (Dv * Cv + 2 * Do * Co))).const_sub 1).const_mul Cv
  have hder2 : HasDerivAt (fun x ↦ Co * (x - L * Dv * Cv / (Dv * Cv + 2 * Do * Co)) / (L - L * Dv * Cv / (Dv * Cv + 2 * Do * Co))) _ x :=
    (((hasDerivAt_id' _).sub_const (L * Dv * Cv / (Dv * Cv + 2 * Do * Co))).const_mul Co).div_const (L - L * Dv * Cv / (Dv * Cv + 2 * Do * Co))
  rw [hder1.deriv, hder2.deriv]
  field_simp
  ring

/-- For the concentration profiles with a uniform reaction rate, Dv times the vacancy concentration minus 2·Do times the O₂ concentration equals phi, whatever the value of the positive rate r0. -/
theorem uniform_reaction_profiles_combine_to_phi (x L Dv Do Cv Co r0 ctest phi vtest : ℝ) (hx : 0 < x) (hL : 0 < L) (hDv : 0 < Dv)
    (hDo : 0 < Do) (hCv : 0 < Cv) (hCo : 0 < Co) (hr0 : 0 < r0)
    (ectest : ctest = Co * x / L - r0 * x * (L - x) / (2 * Do))
    (ephi : phi = Dv * Cv - (Dv * Cv + 2 * Do * Co) * x / L)
    (evtest : vtest = Cv * (1 - x / L) - r0 * x * (L - x) / Dv) :
    Dv * vtest - 2 * Do * ctest = phi := by
  subst evtest ephi ectest
  field_simp
  ring

/-- The line phi has the value zero at the reaction plane x = spl. -/
theorem phi_zero_at_reaction_plane (L Dv Do Cv Co spl : ℝ) (hL : 0 < L) (hDv : 0 < Dv) (hDo : 0 < Do) (hCv : 0 < Cv)
    (hCo : 0 < Co) (espl : spl = L * Dv * Cv / (Dv * Cv + 2 * Do * Co)) :
    Dv * Cv - (Dv * Cv + 2 * Do * Co) * spl / L = 0 := by
  subst espl
  field_simp
  ring

/-- For a reading m·Cv·L/(2·(1 + X/Xc)), the reciprocal reading at X = 0 divided by the slope of the reciprocal reading against X equals Xc. -/
theorem reciprocal_reading_intercept_div_slope (L Cv m X Xc : ℝ) (hL : 0 < L) (hCv : 0 < Cv) (hm : 0 < m) (hX : 0 < X) (hXc : 0 < Xc)
    (hne : deriv (fun X ↦ 1 / (m * Cv * L / (1 + X / Xc) / 2)) X ≠ 0)
    (hne1 : m * Cv * L / (1 + 0 / Xc) / 2 ≠ 0) (hne2 : 1 + 0 / Xc ≠ 0) :
    1 / (m * Cv * L / (1 + 0 / Xc) / 2) / deriv (fun X ↦ 1 / (m * Cv * L / (1 + X / Xc) / 2)) X = Xc := by
  have hder : HasDerivAt (fun X ↦ 1 / (m * Cv * L / (1 + X / Xc) / 2)) _ X :=
    (hasDerivAt_const _ 1).fun_div (((hasDerivAt_const _ (m * Cv * L)).fun_div (((hasDerivAt_id' _).div_const Xc).const_add 1) (by positivity)).div_const 2) (by positivity)
  rw [hder.deriv]
  field_simp
  ring

end ReactionPlaneBetweenOxygenVacanciesAnd
